import Mathlib

/-!
# Activation energy of germanium diffusion by three mechanisms

Germanium tracer atoms diffuse in a homogeneous silicon-germanium alloy by three mechanisms: vacancies (1), self-interstitials (2) and direct exchange of neighbouring atoms (3). Composition and pressure are fixed, the point defects are dilute and in equilibrium, and diffusion is isotropic. Displacements due to different mechanisms are uncorrelated, so the diffusivities add.

The variable b is 1/(k_B T), with k_B the Boltzmann constant and T the temperature. Each mechanism has a prefactor A1, A2, A3 and an activation energy q1, q2, q3, all positive and independent of temperature. Its contribution to the diffusivity is t1, t2, t3, where tᵢ = Aᵢ exp(−qᵢ b). The total diffusivity is tsum, as a numerical value in a fixed unit. The fractions of it carried by the mechanisms are w1, w2, w3, and qmean = w1 q1 + w2 q2 + w3 q3 is the weighted mean activation energy.
-/

open Real

namespace ActivationEnergyOfGermaniumDiffusionBy

/-- The negative derivative of the logarithm of the total diffusivity with respect to 1/(k_B T) equals the mean of the three activation energies, weighted by the fraction of the diffusivity that each mechanism carries. -/
theorem neg_log_diffusivity_slope_eq_mean_activation_energy (b A1 A2 A3 q1 q2 q3 t1 t2 t3 tsum w1 w2 w3 qmean : ℝ) (hb : 0 < b) (hA1 : 0 < A1)
    (hA2 : 0 < A2) (hA3 : 0 < A3) (hq1 : 0 < q1) (hq2 : 0 < q2) (hq3 : 0 < q3)
    (et1 : t1 = A1 * exp ((-q1) * b)) (et2 : t2 = A2 * exp ((-q2) * b))
    (et3 : t3 = A3 * exp ((-q3) * b)) (etsum : tsum = t1 + t2 + t3) (ew1 : w1 = t1 / tsum)
    (ew2 : w2 = t2 / tsum) (ew3 : w3 = t3 / tsum)
    (eqmean : qmean = w1 * q1 + w2 * q2 + w3 * q3) :
    -deriv (fun b ↦ log (A1 * exp ((-q1) * b) + A2 * exp ((-q2) * b) + A3 * exp ((-q3) * b))) b = qmean := by
  subst eqmean ew3 ew2 ew1 etsum et3 et2 et1
  have hder : HasDerivAt (fun b ↦ log (A1 * exp ((-q1) * b) + A2 * exp ((-q2) * b) + A3 * exp ((-q3) * b))) _ b :=
    (((((hasDerivAt_id' _).const_mul (-q1)).exp.const_mul A1).fun_add (((hasDerivAt_id' _).const_mul (-q2)).exp.const_mul A2)).fun_add (((hasDerivAt_id' _).const_mul (-q3)).exp.const_mul A3)).log (by positivity)
  rw [hder.deriv]
  ring

/-- The derivative of the vacancy fraction of the diffusivity with respect to 1/(k_B T) is minus this fraction times the difference between the vacancy activation energy and the weighted mean activation energy. -/
theorem deriv_vacancy_fraction_eq_neg_fraction_mul_energy_difference (b A1 A2 A3 q1 q2 q3 t1 t2 t3 tsum w1 w2 w3 qmean : ℝ) (hb : 0 < b) (hA1 : 0 < A1)
    (hA2 : 0 < A2) (hA3 : 0 < A3) (hq1 : 0 < q1) (hq2 : 0 < q2) (hq3 : 0 < q3)
    (et1 : t1 = A1 * exp ((-q1) * b)) (et2 : t2 = A2 * exp ((-q2) * b))
    (et3 : t3 = A3 * exp ((-q3) * b)) (etsum : tsum = t1 + t2 + t3) (ew1 : w1 = t1 / tsum)
    (ew2 : w2 = t2 / tsum) (ew3 : w3 = t3 / tsum)
    (eqmean : qmean = w1 * q1 + w2 * q2 + w3 * q3) :
    deriv (fun b ↦ A1 * exp ((-q1) * b) / (A1 * exp ((-q1) * b) + A2 * exp ((-q2) * b) + A3 * exp ((-q3) * b))) b = (-w1) * (q1 - qmean) := by
  subst eqmean ew3 ew2 ew1 etsum et3 et2 et1
  have hder : HasDerivAt (fun b ↦ A1 * exp ((-q1) * b) / (A1 * exp ((-q1) * b) + A2 * exp ((-q2) * b) + A3 * exp ((-q3) * b))) _ b :=
    (((hasDerivAt_id' _).const_mul (-q1)).exp.const_mul A1).fun_div (((((hasDerivAt_id' _).const_mul (-q1)).exp.const_mul A1).fun_add (((hasDerivAt_id' _).const_mul (-q2)).exp.const_mul A2)).fun_add (((hasDerivAt_id' _).const_mul (-q3)).exp.const_mul A3)) (by positivity)
  rw [hder.deriv]
  field_simp
  ring

end ActivationEnergyOfGermaniumDiffusionBy
